import Mathlib

/-!
# Interdiffusion of Two Counterions in an Ion-Exchange Bead

Two counterions A and B interdiffuse in a cation-exchange bead without co-ions, under local neutrality, zero electric current and Nernst–Planck fluxes with constant diffusivities DA, DB. Their charge numbers are zA, zB, their concentrations cA, cB. Q is the uniform fixed-charge concentration, in moles of elementary charge per volume. Dint is the interdiffusion coefficient, tA and tB are the transport numbers, and Sc = zA²·cA·DA + zB²·cB·DB. Sline is this sum expressed through cA and Q by neutrality, zA·cA + zB·cB = Q. For equal charges, x is the mole share of A among the counterions. Dsalt is the coefficient in a binary salt solution without fixed charge, where B is an anion of charge number −m. In a radial profile of monovalent ions, A has the share b − k·rr at radius rr, and aa is the rr-derivative of the electric potential in units of RT/F.
-/

open Real

namespace InterdiffusionOfTwoCounterionsInAn

/-- The interdiffusion coefficient is the sum of the two diffusivities, each weighted by the transport number of the other ion. -/
theorem interdiffusion_coefficient_eq_crossed_transport_average (zA zB DA DB cA cB Sc Dint tA tB : ℝ) (hzA : 0 < zA) (hzB : 0 < zB) (hDA : 0 < DA)
    (hDB : 0 < DB) (hcA : 0 < cA) (hcB : 0 < cB)
    (eSc : Sc = zA ^ 2 * cA * DA + zB ^ 2 * cB * DB)
    (eDint : Dint = DA * DB * (zA ^ 2 * cA + zB ^ 2 * cB) / Sc)
    (etA : tA = zA ^ 2 * cA * DA / Sc) (etB : tB = zB ^ 2 * cB * DB / Sc) :
    tB * DA + tA * DB = Dint := by
  subst etB etA eDint eSc
  ring

/-- With the concentration of B fixed by neutrality, the sum zA²·cA·DA + zB²·cB·DB equals zB·DB·Q + zA·(zA·DA − zB·DB)·cA. -/
theorem conductivity_sum_on_neutrality_line (zA zB DA DB cA Q Sline : ℝ) (hzA : 0 < zA) (hzB : 0 < zB) (hDA : 0 < DA) (hDB : 0 < DB)
    (hcA : 0 < cA) (hQ : 0 < Q)
    (eSline : Sline = zB * DB * Q + zA * (zA * DA - zB * DB) * cA) :
    zA ^ 2 * cA * DA + zB ^ 2 * ((Q - zA * cA) / zB) * DB = Sline := by
  subst eSline
  field_simp
  ring

/-- Along the neutrality line, the derivative of the interdiffusion coefficient with respect to the concentration of A is −DA·DB·(DA − DB)·zA²·zB·Q/Sline². -/
theorem deriv_interdiffusion_coefficient_on_neutrality_line (zA zB DA DB cA Q Sline : ℝ) (hzA : 0 < zA) (hzB : 0 < zB) (hDA : 0 < DA) (hDB : 0 < DB)
    (hcA : 0 < cA) (hQ : 0 < Q)
    (hne : zA ^ 2 * cA * DA + zB ^ 2 * ((Q - zA * cA) / zB) * DB ≠ 0) (hne1 : Sline ^ 2 ≠ 0)
    (eSline : Sline = zB * DB * Q + zA * (zA * DA - zB * DB) * cA) :
    deriv (fun cA ↦ DA * DB * (zA ^ 2 * cA + zB ^ 2 * ((Q - zA * cA) / zB)) / (zA ^ 2 * cA * DA + zB ^ 2 * ((Q - zA * cA) / zB) * DB)) cA = (-DA) * DB * (DA - DB) * zA ^ 2 * zB * Q / Sline ^ 2 := by
  subst eSline
  have hder : HasDerivAt (fun cA ↦ DA * DB * (zA ^ 2 * cA + zB ^ 2 * ((Q - zA * cA) / zB)) / (zA ^ 2 * cA * DA + zB ^ 2 * ((Q - zA * cA) / zB) * DB)) _ cA :=
    ((((hasDerivAt_id' _).const_mul (zA ^ 2)).fun_add (((((hasDerivAt_id' _).const_mul zA).const_sub Q).div_const zB).const_mul (zB ^ 2))).const_mul (DA * DB)).fun_div ((((hasDerivAt_id' _).const_mul (zA ^ 2)).mul_const DA).fun_add ((((((hasDerivAt_id' _).const_mul zA).const_sub Q).div_const zB).const_mul (zB ^ 2)).mul_const DB)) hne
  rw [hder.deriv]
  field_simp
  ring

/-- For a neutral binary salt solution without fixed charge, the concentrations cancel from the diffusion coefficient, which becomes (zA + m)·DA·DB/(zA·DA + m·DB). -/
theorem binary_salt_coefficient_independent_of_concentration (zA DA DB cA m Dsalt : ℝ) (hzA : 0 < zA) (hDA : 0 < DA) (hDB : 0 < DB) (hcA : 0 < cA)
    (hm : 0 < m) (hne : zA ^ 2 * cA * DA + (-m) ^ 2 * (zA * cA / m) * DB ≠ 0)
    (eDsalt : Dsalt = DA * DB * (zA ^ 2 * cA + (-m) ^ 2 * (zA * cA / m)) / (zA ^ 2 * cA * DA + (-m) ^ 2 * (zA * cA / m) * DB)) :
    Dsalt = (zA + m) * DA * DB / (zA * DA + m * DB) := by
  subst eDsalt
  field_simp

/-- For a share of A that is linear in the radius, the function −ln(DB + (DA − DB)·(b − k·rr)) has the dimensionless potential gradient aa as its derivative with respect to rr. -/
theorem deriv_log_potential_profile_eq_gradient (DA DB b k rr aa : ℝ) (hDA : 0 < DA) (hDB : 0 < DB) (hb : 0 < b) (hk : 0 < k)
    (hrr : 0 < rr) (hne : DB + (DA - DB) * (b - k * rr) ≠ 0)
    (eaa : aa = (DA - DB) * k / (DB + (DA - DB) * (b - k * rr))) :
    deriv (fun rr ↦ -log (DB + (DA - DB) * (b - k * rr))) rr = aa := by
  subst eaa
  have hder : HasDerivAt (fun rr ↦ -log (DB + (DA - DB) * (b - k * rr))) _ rr :=
    ((((((hasDerivAt_id' _).const_mul k).const_sub b).const_mul (DA - DB)).const_add DB).log hne).fun_neg
  rw [hder.deriv]
  ring

end InterdiffusionOfTwoCounterionsInAn
